import Mathlib

/-!
# Escape rate added by dropping a duplicate gain test

A GaAs amplifier undergoes a duplicate gain test B besides the remaining tests A. Removing B changes neither the parts nor A's outcomes. A unique fail passes A and fails B. The escape rate is the fraction of shipped parts that are bad.

In a two-state model, a part is bad (low gain) with probability qx; good parts pass both tests. A bad part passes A with probability mx and then B with probability sx. The escape rate is eAS without B and eABS with B; pS is the probability of failing B given that A is passed.

For a general process, ux and vx are the proportions of good and bad unique fails, wx and zx those of good and bad parts passing both tests, and their sum tot is the proportion passing A.
-/

open Real

namespace EscapeRateAddedByDroppingA

/-- In the two-state model, dropping B raises the escape rate by eAS − eABS = pS·(1 − eABS). -/
theorem added_escape_rate_in_two_state_model (qx mx sx eABS eAS pS : ℝ) (hqx : 0 < qx) (hmx : 0 < mx) (hsx : 0 < sx)
    (hne : 1 - qx + qx * mx * sx ≠ 0) (hne1 : 1 - qx + qx * mx ≠ 0)
    (eeABS : eABS = qx * mx * sx / (1 - qx + qx * mx * sx))
    (eeAS : eAS = qx * mx / (1 - qx + qx * mx))
    (epS : pS = qx * mx * (1 - sx) / (1 - qx + qx * mx)) :
    eAS - eABS = pS * (1 - eABS) := by
  subst epS eeAS eeABS
  field_simp
  ring

/-- In the two-state model, the unique-fail probability pS equals the escape rate without B times the probability 1 − sx that B catches a bad part that passed A. -/
theorem unique_fail_probability_eq_escape_rate_times_catch_probability (qx mx sx eAS pS : ℝ) (hqx : 0 < qx) (hmx : 0 < mx) (hsx : 0 < sx)
    (hne : 1 - qx + qx * mx ≠ 0) (eeAS : eAS = qx * mx / (1 - qx + qx * mx))
    (epS : pS = qx * mx * (1 - sx) / (1 - qx + qx * mx)) :
    eAS * (1 - sx) = pS := by
  subst epS eeAS
  ring

/-- For four positive proportions, the escape rate without B minus the escape rate with B equals p·(b − e_AB). Here p = (ux + vx)/tot is the unique-fail probability, b = vx/(ux + vx) the fraction of unique fails that are bad, and e_AB = zx/(wx + zx) the escape rate with B. -/
theorem added_escape_rate_for_general_process (ux vx wx zx tot : ℝ) (hux : 0 < ux) (hvx : 0 < vx) (hwx : 0 < wx) (hzx : 0 < zx)
    (etot : tot = ux + vx + wx + zx) :
    (vx + zx) / tot - zx / (wx + zx) = (ux + vx) / tot * (vx / (ux + vx) - zx / (wx + zx)) := by
  subst etot
  field_simp
  ring

/-- In the two-state model, if B catches every bad part that passes A (sx = 0), the escape rate added by dropping B equals the unique-fail probability. -/
theorem added_escape_rate_eq_unique_fail_probability_if_duplicate_catches_all (qx mx : ℝ) (hqx : 0 < qx) (hmx : 0 < mx) (hne : 1 - qx + qx * mx ≠ 0)
    (hne1 : 1 - qx + qx * mx * 0 ≠ 0) :
    qx * mx / (1 - qx + qx * mx) - qx * mx * 0 / (1 - qx + qx * mx * 0) = qx * mx * (1 - 0) / (1 - qx + qx * mx) := by
  ring

/-- In the two-state model, if B misses every bad part that passes A (sx = 1), the unique-fail probability is zero. -/
theorem unique_fail_probability_zero_if_duplicate_catches_none (qx mx : ℝ) (hqx : 0 < qx) (hmx : 0 < mx) (hne : 1 - qx + qx * mx ≠ 0) :
    qx * mx * (1 - 1) / (1 - qx + qx * mx) = 0 := by
  ring

end EscapeRateAddedByDroppingA
